import Mathlib

/-!
# Cauchy–Riemann Relations for the Field at a Square Gate Corner

A body with a sharp square corner at potential V faces a parallel gate corner at potential 0 across a charge-free insulator of constant permittivity, with the same gap width on both sides. In the gap, p is the potential divided by V, and q is its harmonic conjugate, zero on the diagonal and increasing towards the horizontal arm. Let β be the angle of the direction of increasing q, measured from that direction on the diagonal, and let h be the uniform field far along the arms divided by the local field strength. Both β and ln h are integrals over the wave number k > 0 along q. With the common weight 1/(2k cosh(k/2)) left out, the component of β is sin(kq) cosh(k(p − 1/2)) and that of ln h is −cos(kq) sinh(k(p − 1/2)).
-/

open Real

namespace CauchyRiemannRelationsForTheField

/-- At a single wave number k, the derivative of the ln h component with respect to q equals the derivative of the β component with respect to p. -/
theorem deriv_q_log_h_component_eq_deriv_p_angle_component (k p q : ℝ) (hk : 0 < k) (hp : 0 < p) (hq : 0 < q) :
    deriv (fun q ↦ (-cos (k * q)) * sinh (k * (p - 1 / 2))) q = deriv (fun p ↦ sin (k * q) * cosh (k * (p - 1 / 2))) p := by
  have hder1 : HasDerivAt (fun q ↦ (-cos (k * q)) * sinh (k * (p - 1 / 2))) _ q :=
    ((hasDerivAt_id' _).const_mul k).cos.fun_neg.mul_const (sinh (k * (p - 1 / 2)))
  have hder2 : HasDerivAt (fun p ↦ sin (k * q) * cosh (k * (p - 1 / 2))) _ p :=
    (((hasDerivAt_id' _).sub_const (1 / 2)).const_mul k).cosh.const_mul (sin (k * q))
  rw [hder1.deriv, hder2.deriv]
  ring

/-- At a single wave number k, the derivative of the ln h component with respect to p equals minus the derivative of the β component with respect to q. -/
theorem deriv_p_log_h_component_eq_neg_deriv_q_angle_component (k p q : ℝ) (hk : 0 < k) (hp : 0 < p) (hq : 0 < q) :
    deriv (fun p ↦ (-cos (k * q)) * sinh (k * (p - 1 / 2))) p = -deriv (fun q ↦ sin (k * q) * cosh (k * (p - 1 / 2))) q := by
  have hder1 : HasDerivAt (fun p ↦ (-cos (k * q)) * sinh (k * (p - 1 / 2))) _ p :=
    (((hasDerivAt_id' _).sub_const (1 / 2)).const_mul k).sinh.const_mul (-cos (k * q))
  have hder2 : HasDerivAt (fun q ↦ sin (k * q) * cosh (k * (p - 1 / 2))) _ q :=
    ((hasDerivAt_id' _).const_mul k).sin.mul_const (cosh (k * (p - 1 / 2)))
  rw [hder1.deriv, hder2.deriv]
  ring

end CauchyRiemannRelationsForTheField
